import Mathlib

/-!
# Josephson current and spontaneous flux in a ring of three d-wave grains

Three superconducting d-wave grains, joined by weak Josephson junctions, form a ring in zero applied field. Each junction has a single gauge-invariant phase difference γ and energy −(Φ₀/2π)J cos γ. With an odd number of negative couplings J, the ring can hold spontaneous flux Φ.

P0 is the flux quantum Φ₀ = h/2e, w the ring's self-inductance, and Jc a junction's critical current |J|. ph is the order-parameter phase on the junction's left minus that on its right, and av is the vector potential's line integral from left to right, so γ = ph − 2π·av/P0. y is γ for a positive junction and γ + π for a negative one. x = 2πΦ/Φ₀ is the reduced flux. Each junction has a parameter β = 2π·w·Jc/P0; b is the common value of β₁, β₂, β₃ for equal junctions.
-/

open Real

namespace JosephsonCurrentAndSpontaneousFluxIn

/-- For a junction with positive coupling Jc, minus the derivative of the junction energy with respect to the line integral av of the vector potential is the Josephson current Jc·sin γ, where γ = ph − 2π·av/P0. -/
theorem josephson_current_from_junction_energy (ph av P0 Jc : ℝ) (hP0 : 0 < P0) (hJc : 0 < Jc) :
    -deriv (fun av ↦ (-P0) / (2 * π) * Jc * cos (ph - 2 * π * av / P0)) av = Jc * sin (ph - 2 * π * av / P0) := by
  have hder : HasDerivAt (fun av ↦ (-P0) / (2 * π) * Jc * cos (ph - 2 * π * av / P0)) _ av :=
    ((((hasDerivAt_id' _).const_mul (2 * π)).div_const P0).const_sub ph).cos.const_mul ((-P0) / (2 * π) * Jc)
  rw [hder.deriv]
  field_simp

/-- For positive x and y, the magnetic energy Φ²/(2w) with Φ = P0·x/(2π), plus one junction's energy (P0/2π)·Jc·(1 − cos y) measured from its minimum, equals x²/2 + β(1 − cos y) in units of (P0/2π)²/w. Here β = 2π·w·Jc/P0. -/
theorem magnetic_plus_junction_energy_in_reduced_units (x y w P0 Jc : ℝ) (hx : 0 < x) (hy : 0 < y) (hw : 0 < w) (hP0 : 0 < P0) (hJc : 0 < Jc) :
    ((P0 * x / (2 * π)) ^ 2 / (2 * w) + P0 / (2 * π) * Jc * (1 - cos y)) / ((P0 / (2 * π)) ^ 2 / w) = x ^ 2 / 2 + 2 * π * w * Jc / P0 * (1 - cos y) := by
  field_simp

/-- For positive reduced flux x, the derivative of x cos x − sin x with respect to x is −x sin x. -/
theorem deriv_x_cos_sub_sin_eq_neg_x_sin (x : ℝ) (hx : 0 < x) :
    deriv (fun x ↦ x * cos x - sin x) x = (-x) * sin x := by
  have hder : HasDerivAt (fun x ↦ x * cos x - sin x) _ x :=
    ((hasDerivAt_id' _).fun_mul (hasDerivAt_id' _).cos).fun_sub (hasDerivAt_id' _).sin
  rw [hder.deriv]
  ring

/-- For three equal junctions with parameter b > 0, the left side of the condition for spontaneous flux, β₁(1 + 1/β₂ + 1/β₃) > 1, equals b + 2. -/
theorem flux_threshold_expression_for_equal_junctions (b : ℝ) (hb : 0 < b) :
    b * (1 + 1 / b + 1 / b) = b + 2 := by
  field_simp
  ring

end JosephsonCurrentAndSpontaneousFluxIn
